import Mathlib

/-!
# An SRAM cell under a rectangular current pulse

Two identical cross-coupled inverters, linearised about the metastable point, hold the state of an SRAM cell. The difference x of the two storage-node voltages obeys dx/dt = x/ts − J/Cs during a rectangular disturbing pulse that starts at time zero. Its solution at time t within the pulse is x(t) = exp(t/ts)·(xi − (J·ts/Cs)·(1 − exp(−t/ts))).

Here xi is the voltage difference at the start of the pulse, and Cs is the capacitance of each node to fixed potentials. The growth time constant ts is Cs divided by the transconductance minus the output conductance of an inverter. J is the constant current withdrawn from node 1 minus that withdrawn from node 2. Td is the pulse duration, and Jc is the critical value of J for that duration.
-/

open Real

namespace AnSramCellUnderARectangular

/-- At time zero, the expression for the node-voltage difference during the pulse equals the initial difference xi. -/
theorem voltage_difference_at_pulse_start (J Cs ts xi : ℝ) (hJ : 0 < J) (hCs : 0 < Cs) (hts : 0 < ts) (hxi : 0 < xi) :
    exp (0 / ts) * (xi - J * ts / Cs * (1 - exp ((-0) / ts))) = xi := by
  norm_num

/-- For a pulse of duration Td with amplitude Jc = Cs·xi/(ts·(1 − exp(−Td/ts))), the expression for the node-voltage difference is zero at the end of the pulse. -/
theorem voltage_difference_zero_after_critical_pulse (Cs ts xi Td Jc : ℝ) (hCs : 0 < Cs) (hts : 0 < ts) (hxi : 0 < xi) (hTd : 0 < Td)
    (hne : 1 - exp ((-Td) / ts) ≠ 0) (eJc : Jc = Cs * xi / ts / (1 - exp ((-Td) / ts))) :
    exp (Td / ts) * (xi - Jc * ts / Cs * (1 - exp ((-Td) / ts))) = 0 := by
  subst eJc
  grind

end AnSramCellUnderARectangular
